import Mathlib

/-!
# Landauer barrier for a half-prolate reverse domain in a ferroelectric

A reverse domain in a ferroelectric is modelled as half a slender prolate spheroid, with base radius r on a metal electrode and tip at depth l ≫ r. In SI units its energy is U = −A r² l + B r l + Cd r⁴/l, the sum of field, wall and depolarisation terms. Here A = 4πPₛE/3, B = π²s/2 and Cd = 4πPₛ²Λ/(3ε₀ε), with applied field E, spontaneous polarisation Pₛ, orientation-independent wall energy per area s, vacuum permittivity ε₀ and isotropic relative permittivity ε. The depolarisation logarithm is Λ = ln(2l/r) − 1. With Λ held fixed, Cd is constant and U has a saddle at radius rs = 5B/(6A) and length ls = (√rs)³ √(6Cd/B); the first theorem takes these values as premises. The second lets Λ vary with the shape, so the depolarisation term depends on l through Λ/l.
-/

open Real

namespace LandauerBarrierForAHalfProlate

/-- For positive A, B and Cd, at radius rs = 5B/(6A) and length ls = (√rs)³ √(6Cd/B), the field, wall and depolarisation energies of the domain sum to B·rs·ls/3, one third of the wall energy. -/
theorem domain_energy_at_critical_radius_and_length (A B Cd rs ls : ℝ) (hA : 0 < A) (hB : 0 < B) (hCd : 0 < Cd) (ers : rs = 5 * B / (6 * A))
    (els : ls = (√rs) ^ 3 * √(6 * Cd / B)) :
    (-A) * rs ^ 2 * ls + B * rs * ls + Cd * rs ^ 4 / ls = B * rs * ls / 3 := by
  subst els ers
  grind

/-- For positive r and l, with Λ = ln(2l/r) − 1, the derivative of Λ/l with respect to the domain length l at fixed radius r is −(ln(2l/r) − 2)/l², that is, −(Λ − 1)/l². -/
theorem length_derivative_of_depolarisation_log_over_length (r l : ℝ) (hr : 0 < r) (hl : 0 < l) :
    deriv (fun l ↦ (log (2 * l / r) - 1) / l) l = (-(log (2 * l / r) - 2)) / l ^ 2 := by
  have hder : HasDerivAt (fun l ↦ (log (2 * l / r) - 1) / l) _ l :=
    (((((hasDerivAt_id' _).const_mul 2).div_const r).log (by positivity)).sub_const 1).fun_div (hasDerivAt_id' _) (by positivity)
  rw [hder.deriv]
  field_simp
  ring

end LandauerBarrierForAHalfProlate
